import Mathlib

/-!
# Water coverage of a clean wall at constant pressure

A clean load lock wall is modelled as a surface of identical sites, one molecule per site, all empty at time zero. It is exposed to water vapour at constant partial pressure, so molecules hit it at a constant rate J per area. The coverage θ is the fraction of occupied sites, and an arriving molecule sticks with probability s₀(1 − θ), where s₀ is the sticking probability on the empty wall.

In the theorems, x is the time since the exposure began, and tc = Nₘ/(s₀J) is the time constant of the filling, with Nₘ the number of sites per area. Without desorption the rate equation is dθ/dx = (1 − θ)/tc. With desorption, each adsorbed molecule leaves with probability 1/ta per unit time, where ta is the mean residence time; this adds the term −θ/ta.
-/

open Real

namespace WaterCoverageOfACleanWall

/-- For a positive time constant tc, the coverage θ = 1 − exp(−x/tc) satisfies the rate equation without desorption, dθ/dx = (1 − θ)/tc, at every time x > 0. -/
theorem coverage_without_desorption_satisfies_rate_equation (x tc : ℝ) (hx : 0 < x) (htc : 0 < tc) :
    deriv (fun x ↦ 1 - exp ((-x) / tc)) x = (1 - (1 - exp ((-x) / tc))) / tc := by
  have hder : HasDerivAt (fun x ↦ 1 - exp ((-x) / tc)) _ x :=
    ((hasDerivAt_id' _).fun_neg.div_const tc).exp.const_sub 1
  rw [hder.deriv]
  ring

/-- For a positive time constant tc and a positive residence time ta, the coverage θ = ta/(ta + tc) · (1 − exp(−x/tc − x/ta)) satisfies the rate equation with desorption, dθ/dx = (1 − θ)/tc − θ/ta, at every time x > 0. -/
theorem coverage_with_desorption_satisfies_rate_equation (x tc ta : ℝ) (hx : 0 < x) (htc : 0 < tc) (hta : 0 < ta) :
    deriv (fun x ↦ ta / (ta + tc) * (1 - exp ((-x) / tc - x / ta))) x = (1 - ta / (ta + tc) * (1 - exp ((-x) / tc - x / ta))) / tc - ta / (ta + tc) * (1 - exp ((-x) / tc - x / ta)) / ta := by
  have hder : HasDerivAt (fun x ↦ ta / (ta + tc) * (1 - exp ((-x) / tc - x / ta))) _ x :=
    ((((hasDerivAt_id' _).fun_neg.div_const tc).fun_sub ((hasDerivAt_id' _).div_const ta)).exp.const_sub 1).const_mul (ta / (ta + tc))
  rw [hder.deriv]
  field_simp
  ring

end WaterCoverageOfACleanWall
